import Mathlib

/-!
# Error propagation for the isotope envelope of a cluster ion

The number of metal atoms in a hafnium oxo cluster ion is estimated from the variance of its isotope envelope, and the ligand mass from its centre. Each metal site draws its isotope independently with the same abundances, so variances add. With variances measured in peak numbers, vt belongs to the whole envelope, vs to the ligand shell and vat to one metal atom; the estimated atom number is (vt − vs)/vat.

Peak counts are taken as independent Poisson variables, each estimating its own variance, and errors are propagated to first order. The centre is treated for an example of three peaks: b0, b1 and b2 are the counts at peak numbers 0, 1 and 3, bs is the total count, bm the count-weighted mean peak number and bv the count-weighted variance about bm.
-/

open Real

namespace ErrorPropagationForTheIsotopeEnvelope

/-- For positive variances, the derivative of the estimated atom number (vt − vs)/vat with respect to the single-atom variance vat is minus the estimate divided by vat. -/
theorem atom_number_estimate_deriv_wrt_atomic_variance (vs vt vat : ℝ) (hvs : 0 < vs) (hvt : 0 < vt) (hvat : 0 < vat) :
    deriv (fun vat ↦ (vt - vs) / vat) vat = (-((vt - vs) / vat)) / vat := by
  have hder : HasDerivAt (fun vat ↦ (vt - vs) / vat) _ vat :=
    (hasDerivAt_const _ (vt - vs)).fun_div (hasDerivAt_id' _) (by positivity)
  rw [hder.deriv]
  ring

/-- For three peaks at peak numbers 0, 1 and 3 with positive counts, the sum of each count times the squared derivative of the mean peak number with respect to that count equals bv/bs, the envelope variance divided by the total count. -/
theorem three_peak_propagated_variance_of_mean_eq_variance_div_total (b0 b1 b2 bs bm bv : ℝ) (hb0 : 0 < b0) (hb1 : 0 < b1) (hb2 : 0 < b2)
    (ebs : bs = b0 + b1 + b2) (ebm : bm = (b1 + 3 * b2) / bs)
    (ebv : bv = (b0 * bm ^ 2 + b1 * (1 - bm) ^ 2 + b2 * (3 - bm) ^ 2) / bs) :
    b0 * (deriv (fun b0 ↦ (b1 + 3 * b2) / (b0 + b1 + b2)) b0) ^ 2 + b1 * (deriv (fun b1 ↦ (b1 + 3 * b2) / (b0 + b1 + b2)) b1) ^ 2 + b2 * (deriv (fun b2 ↦ (b1 + 3 * b2) / (b0 + b1 + b2)) b2) ^ 2 = bv / bs := by
  subst ebv ebm ebs
  have hder1 : HasDerivAt (fun b0 ↦ (b1 + 3 * b2) / (b0 + b1 + b2)) _ b0 :=
    (hasDerivAt_const _ (b1 + 3 * b2)).fun_div (((hasDerivAt_id' _).add_const b1).add_const b2) (by positivity)
  have hder2 : HasDerivAt (fun b1 ↦ (b1 + 3 * b2) / (b0 + b1 + b2)) _ b1 :=
    ((hasDerivAt_id' _).add_const (3 * b2)).fun_div (((hasDerivAt_id' _).const_add b0).add_const b2) (by positivity)
  have hder3 : HasDerivAt (fun b2 ↦ (b1 + 3 * b2) / (b0 + b1 + b2)) _ b2 :=
    (((hasDerivAt_id' _).const_mul 3).const_add b1).fun_div ((hasDerivAt_id' _).const_add (b0 + b1)) (by positivity)
  rw [hder1.deriv, hder2.deriv, hder3.deriv]
  field_simp
  ring

end ErrorPropagationForTheIsotopeEnvelope
